import Mathlib

/-!
# Cell energy and zero-point motion in the point-charge-plus-continuum model

Each strongly repelling electron occupies an independent sphere of unit positive charge and radius R (atomic units). The charge density is proportional to 1 + ep·x·cosθ, with ep the dimensionless tilt, x the distance from the centre over R, and θ the angle from the density gradient. Its interior potential is [(3−x²)/2 + ep·cosθ·(x/2−3x³/10)]/R. Zero dipole moment puts the electron at x = ep/5, θ = 0; eatt is R times its attraction energy.

A uniform cell has radius a (the Wigner–Seitz radius) and background self-energy 3/(5a); edisp is its electrostatic energy with the electron displaced by s ≤ a from the centre. At large coupling strength lam, the electron oscillates harmonically in the fixed cell with frequency om, mean square displacement 3/(2·om) and ground-state energy −9·lam/(10a) + 3√lam/(2(√a)³). The potential, position, self-energy and oscillator results are taken as given.
-/

open Real

namespace CellEnergyAndZeroPointMotion

/-- Minus the potential of the positive charge, multiplied by R and evaluated at the electron's position x = ep/5, θ = 0, equals −(3/2 + 2·ep²/25 − 3·ep⁴/1250). -/
theorem attraction_energy_in_tilted_cell (ep eatt : ℝ) (hep : 0 < ep)
    (eeatt : eatt = -(3 / 2 + 2 * ep ^ 2 / 25 - 3 * ep ^ 4 / 1250)) :
    -((3 - (ep / 5) ^ 2) / 2 + ep * (ep / 5 / 2 - 3 * (ep / 5) ^ 3 / 10)) = eatt := by
  subst eeatt
  ring

/-- In a uniform cell, the background self-energy 3/(5a) minus the interior potential (3 − (s/a)²)/(2a) at the displaced electron equals −9/(10a) + s²/(2a³). -/
theorem uniform_cell_energy_is_quadratic_in_displacement (s a edisp : ℝ) (hs : 0 < s) (ha : 0 < a)
    (eedisp : edisp = (-9) / (10 * a) + s ^ 2 / (2 * a ^ 3)) :
    3 / (5 * a) - (3 - (s / a) ^ 2) / 2 / a = edisp := by
  subst eedisp
  ring

/-- At fixed radius a, the derivative of the ground-state energy −9·lam/(10a) + 3√lam/(2(√a)³) with respect to the coupling strength lam is −9/(10a) + 3/(4(√a)³√lam). -/
theorem coupling_derivative_of_cell_ground_state_energy (a lam : ℝ) (ha : 0 < a) (hlam : 0 < lam) :
    deriv (fun lam ↦ (-9) * lam / (10 * a) + 3 * √lam / (2 * (√a) ^ 3)) lam = (-9) / (10 * a) + 3 / (4 * (√a) ^ 3 * √lam) := by
  have hder : HasDerivAt (fun lam ↦ (-9) * lam / (10 * a) + 3 * √lam / (2 * (√a) ^ 3)) _ lam :=
    (((hasDerivAt_id' _).const_mul (-9)).div_const (10 * a)).fun_add ((((hasDerivAt_id' _).sqrt (by positivity)).const_mul 3).div_const (2 * (√a) ^ 3))
  rw [hder.deriv]
  ring

/-- For the frequency om = √lam/(√a)³, the mean electrostatic energy of the uniform cell, written as −9/(10a) + 3/(4·om·a³), equals the derivative of the ground-state energy with respect to lam. -/
theorem mean_cell_energy_equals_coupling_derivative (a lam om : ℝ) (ha : 0 < a) (hlam : 0 < lam) (eom : om = √lam / (√a) ^ 3) :
    (-9) / (10 * a) + 3 / (4 * om * a ^ 3) = deriv (fun lam ↦ (-9) * lam / (10 * a) + 3 * √lam / (2 * (√a) ^ 3)) lam := by
  subst eom
  have hder : HasDerivAt (fun lam ↦ (-9) * lam / (10 * a) + 3 * √lam / (2 * (√a) ^ 3)) _ lam :=
    (((hasDerivAt_id' _).const_mul (-9)).div_const (10 * a)).fun_add ((((hasDerivAt_id' _).sqrt (by positivity)).const_mul 3).div_const (2 * (√a) ^ 3))
  rw [hder.deriv]
  grind

end CellEnergyAndZeroPointMotion
